import Mathlib

/-!
# Relaxation of the valley populations in a Gunn diode

Electrons in a uniform, neutral semiconductor channel occupy a lower or an upper valley of the conduction band. The fraction in the upper valley is fu. An electron in the lower valley transfers upward at the rate ka, and one in the upper valley returns at the rate kb. Both rates depend only on the instantaneous field.

For small field changes about a constant bias field, the change of fu is treated to first order. The relaxation time τ is 1/(ka + kb) at the bias field. A field change proportional to cos th has the phase th = ωt, and wt is ωτ, with ω the angular frequency. For a field step, ts is the time since the step divided by τ. The symbols gac (cosine field) and gstep (field step) are the change of fu divided by the product of the static upper-valley fraction's field derivative at the bias field and the field amplitude or step height.
-/

open Real

namespace RelaxationOfTheValleyPopulationsIn

/-- The net rate of transfer into the upper valley equals the difference between the static fraction ka / (ka + kb) and the actual fraction fu, multiplied by the sum of the two transfer rates. -/
theorem net_transfer_rate_eq_relaxation_form (fu ka kb : ℝ) (hfu : 0 < fu) (hka : 0 < ka) (hkb : 0 < kb) :
    (1 - fu) * ka - fu * kb = (ka / (ka + kb) - fu) * (ka + kb) := by
  field_simp
  ring

/-- The scaled population response (cos th + wt sin th) / (1 + wt²) satisfies the linear relaxation equation driven by a cosine field change. -/
theorem ac_population_response_satisfies_relaxation_equation (wt th gac : ℝ) (hwt : 0 < wt) (hth : 0 < th)
    (egac : gac = (cos th + wt * sin th) / (1 + wt ^ 2)) :
    gac + wt * deriv (fun th ↦ (cos th + wt * sin th) / (1 + wt ^ 2)) th = cos th := by
  subst egac
  have hder : HasDerivAt (fun th ↦ (cos th + wt * sin th) / (1 + wt ^ 2)) _ th :=
    ((hasDerivAt_id' _).cos.fun_add ((hasDerivAt_id' _).sin.const_mul wt)).div_const (1 + wt ^ 2)
  rw [hder.deriv]
  field_simp
  ring

/-- After a field step, the scaled population response 1 − exp(−ts) changes with ts at a rate equal to its remaining distance from 1. -/
theorem step_population_response_satisfies_relaxation_equation (ts gstep : ℝ) (hts : 0 < ts) (egstep : gstep = 1 - exp (-ts)) :
    deriv (fun ts ↦ 1 - exp (-ts)) ts = 1 - gstep := by
  subst egstep
  have hder : HasDerivAt (fun ts ↦ 1 - exp (-ts)) _ ts :=
    (hasDerivAt_id' _).fun_neg.exp.const_sub 1
  rw [hder.deriv]
  ring

end RelaxationOfTheValleyPopulationsIn
